import Mathlib

/-!
# Fringe orders and effective permittivity of a layer of holes

Light falls at normal incidence on a solid with a layer of vertical, empty circular holes, whose pitch is small against the wavelength in the solid. Interference between reflections from the top and bottom of the layer gives fringes.

The wavenumber σ is the inverse vacuum wavelength, and sa and sb are two values of it. The optical path of the layer, its refractive index integrated over depth, is modelled as L0 + L2·σ², where L2 is the coefficient of the dispersive term.

For the effective index, each hole is represented by its dipole field, with the electric field transverse to the holes. Here es is the relative permittivity of the solid, em that of the layer at a given depth, f the area fraction of the holes there, and bs = (es − 1)/(es + 1).
-/

open Real

namespace FringeOrdersAndEffectivePermittivityOf

/-- For the optical path L0 + L2·σ², the product of wavenumber and optical path changes between sa and sb by (sb − sa) times L0 + L2·(sa² + sa·sb + sb²). -/
theorem wavenumber_times_optical_path_difference_factors (L0 L2 sa sb : ℝ) (hL0 : 0 < L0) (hL2 : 0 < L2) (hsa : 0 < sa) (hsb : 0 < sb) :
    sb * (L0 + L2 * sb ^ 2) - sa * (L0 + L2 * sa ^ 2) = (sb - sa) * (L0 + L2 * (sa ^ 2 + sa * sb + sb ^ 2)) := by
  ring

/-- The layer permittivity em = es·(1 − bs·f)/(1 + bs·f) satisfies the Maxwell Garnett law for empty circular holes in a transverse field: (em − es)/(em + es) equals f·(1 − es)/(1 + es). -/
theorem layer_permittivity_satisfies_maxwell_garnett (es f bs em : ℝ) (hes : 0 < es) (hf : 0 < f) (hne : 1 + bs * f ≠ 0) (hne1 : em + es ≠ 0)
    (ebs : bs = (es - 1) / (es + 1)) (eem : em = es * (1 - bs * f) / (1 + bs * f)) :
    (em - es) / (em + es) = f * (1 - es) / (1 + es) := by
  subst eem ebs
  grind

end FringeOrdersAndEffectivePermittivityOf
